import Mathlib

/-!
# Tilted plane and linear roughening rate in the Kardar–Parisi–Zhang equation

A film surface advances along its normal at uniform speed v. For small slopes, with the uniform advance v·t subtracted, its height h at time t obeys the Kardar–Parisi–Zhang equation ∂h/∂t = nu·∇²h + (v/2)|∇h|² + η, where nu is the smoothing coefficient. The Gaussian noise η has zero mean and covariance 2·Dn·R(r)·δ(t − t′) at lateral separation r. Here Dn is the noise strength, and R is a normalised Gaussian proportional to exp(−r²/(4l²)), with range l.

Two special cases are considered. In the first, the surface is a noise-free plane of slope p along the lateral coordinate x, so the smoothing term vanishes. In the second, the slope term is switched off and the substrate is two-dimensional. The squared width (height variance) then grows from a flat start at the rate 2·Dn/(4π(l² + 2·nu·t)), which is taken as given.
-/

open Real

namespace TiltedPlaneAndLinearRougheningRate

/-- For positive x, t, v and p, the tilted plane h = p·x + v·p²·t/2 satisfies ∂h/∂t = (v/2)(∂h/∂x)². -/
theorem tilted_plane_solves_noiseless_growth_equation (x t v p : ℝ) (hx : 0 < x) (ht : 0 < t) (hv : 0 < v) (hp : 0 < p) :
    deriv (fun t ↦ p * x + v * p ^ 2 * t / 2) t = v / 2 * (deriv (fun x ↦ p * x + v * p ^ 2 * t / 2) x) ^ 2 := by
  have hder1 : HasDerivAt (fun t ↦ p * x + v * p ^ 2 * t / 2) _ t :=
    (((hasDerivAt_id' _).const_mul (v * p ^ 2)).div_const 2).const_add (p * x)
  have hder2 : HasDerivAt (fun x ↦ p * x + v * p ^ 2 * t / 2) _ x :=
    ((hasDerivAt_id' _).const_mul p).add_const (v * p ^ 2 * t / 2)
  rw [hder1.deriv, hder2.deriv]
  ring

/-- For positive t, nu, Dn and l, the logarithmic expression (Dn/(4π·nu))·ln(1 + 2·nu·t/l²) for the squared width has time derivative 2·Dn/(4π(l² + 2·nu·t)), the rate for the linear equation on a two-dimensional substrate. -/
theorem time_derivative_of_logarithmic_squared_width (t nu Dn l : ℝ) (ht : 0 < t) (hnu : 0 < nu) (hDn : 0 < Dn) (hl : 0 < l) :
    deriv (fun t ↦ Dn / (4 * π * nu) * log (1 + 2 * nu * t / l ^ 2)) t = 2 * Dn / (4 * π * (l ^ 2 + 2 * nu * t)) := by
  have hder : HasDerivAt (fun t ↦ Dn / (4 * π * nu) * log (1 + 2 * nu * t / l ^ 2)) _ t :=
    (((((hasDerivAt_id' _).const_mul (2 * nu)).div_const (l ^ 2)).const_add 1).log (by positivity)).const_mul (Dn / (4 * π * nu))
  rw [hder.deriv]
  field_simp

end TiltedPlaneAndLinearRougheningRate
